import Mathlib

/-!
# Dopant reservoir and layer dose in growth interrupted by a purge

Dopant atoms from a substrate form a reservoir of N atoms per wafer area, in the gas near the wafer and on its surface. It loses atoms to the exhaust at the rate N/tau. A layer growing at speed v takes up dopant at the concentration k·N, so the total loss coefficient in growth is rate = 1/tau + k·v. A cap of thickness w is grown, a purge of duration tp follows without growth, and growth then resumes under the same conditions. N0 and Nw are the values of N at the start of cap growth and of the purge; t is the time since the start of the step considered. C0 is the concentration in the layer at the substrate interface. L is the decay length of the exponential dopant profile, and Ls is this length without supply from the substrate. sp is a constant supply per area and time during the purge.
-/

open Real

namespace DopantReservoirAndLayerDoseIn

/-- With no supply from the substrate, a reservoir that decays as N0·exp(−(1/tau + k·v)·t) during growth satisfies the balance of losses by escape and by uptake into the layer. -/
theorem reservoir_decay_in_growth_without_supply (t N0 k v tau rate : ℝ) (ht : 0 < t) (hN0 : 0 < N0) (hk : 0 < k) (hv : 0 < v)
    (htau : 0 < tau) (erate : rate = 1 / tau + k * v) :
    deriv (fun t ↦ N0 * exp ((-(1 / tau + k * v)) * t)) t = (-(1 / tau + k * v)) * N0 * exp ((-rate) * t) := by
  subst erate
  have hder : HasDerivAt (fun t ↦ N0 * exp ((-(1 / tau + k * v)) * t)) _ t :=
    ((hasDerivAt_id' _).const_mul (-(1 / tau + k * v))).exp.const_mul N0
  rw [hder.deriv]
  ring

/-- In uninterrupted growth without supply from the substrate, the fraction k·Ls of the reservoir that enters the layer equals one minus the fraction Ls/(v·tau) that escapes to the exhaust. -/
theorem incorporated_fraction_eq_one_sub_escaped_fraction (k v tau Ls : ℝ) (hk : 0 < k) (hv : 0 < v) (htau : 0 < tau)
    (eLs : Ls = 1 / (1 / (v * tau) + k)) :
    k * Ls = 1 - Ls / (v * tau) := by
  subst eLs
  field_simp
  ring

/-- For the dose C0·L·(1 − exp(−w/L)·(1 − exp(−tp/tau))) left in the layer, the derivative with respect to the cap thickness w is C0·exp(−w/L)·(1 − exp(−tp/tau)). -/
theorem deriv_dose_wrt_cap_thickness (tau w tp L C0 : ℝ) (htau : 0 < tau) (hw : 0 < w) (htp : 0 < tp) (hL : 0 < L)
    (hC0 : 0 < C0) :
    deriv (fun w ↦ C0 * L * (1 - exp ((-w) / L) * (1 - exp ((-tp) / tau)))) w = C0 * exp ((-w) / L) * (1 - exp ((-tp) / tau)) := by
  have hder : HasDerivAt (fun w ↦ C0 * L * (1 - exp ((-w) / L) * (1 - exp ((-tp) / tau)))) _ w :=
    ((((hasDerivAt_id' _).fun_neg.div_const L).exp.mul_const (1 - exp ((-tp) / tau))).const_sub 1).const_mul (C0 * L)
  rw [hder.deriv]
  field_simp

/-- During a purge with constant supply sp, the reservoir content sp·tau + (Nw − sp·tau)·exp(−t/tau) changes at a rate equal to the supply minus the escape to the exhaust. -/
theorem reservoir_balance_in_purge_with_constant_supply (t tau sp Nw : ℝ) (ht : 0 < t) (htau : 0 < tau) (hsp : 0 < sp) (hNw : 0 < Nw) :
    deriv (fun t ↦ sp * tau + (Nw - sp * tau) * exp ((-t) / tau)) t = sp - (sp * tau + (Nw - sp * tau) * exp ((-t) / tau)) / tau := by
  have hder : HasDerivAt (fun t ↦ sp * tau + (Nw - sp * tau) * exp ((-t) / tau)) _ t :=
    (((hasDerivAt_id' _).fun_neg.div_const tau).exp.const_mul (Nw - sp * tau)).const_add (sp * tau)
  rw [hder.deriv]
  field_simp
  ring

/-- For the reservoir to decay as N0·exp(−v·t/L) during growth, the supply that balances its change and its losses is N0·(1/tau + k·v − v/L)·exp(−v·t/L). -/
theorem supply_required_for_exponential_tail (t N0 k v tau L rate : ℝ) (ht : 0 < t) (hN0 : 0 < N0) (hk : 0 < k) (hv : 0 < v)
    (htau : 0 < tau) (hL : 0 < L) (erate : rate = 1 / tau + k * v) :
    deriv (fun t ↦ N0 * exp ((-v) * t / L)) t + rate * N0 * exp ((-v) * t / L) = N0 * (1 / tau + k * v - v / L) * exp ((-v) * t / L) := by
  subst erate
  have hder : HasDerivAt (fun t ↦ N0 * exp ((-v) * t / L)) _ t :=
    (((hasDerivAt_id' _).const_mul (-v)).div_const L).exp.const_mul N0
  rw [hder.deriv]
  ring

end DopantReservoirAndLayerDoseIn
